import Mathlib

/-!
# Ideal Fermi gas: low-temperature expansion, exchange cycles and the first pressure correction

Non-interacting, nonrelativistic spin-1/2 electrons are in equilibrium at temperature T = 1/β (energy units), density n and chemical potential μ; η = μ/T and z = e^η.

At low temperature the density integral is split at energy ε = μ, leaving √(w + x) − √(w − x) weighted by 1/(eˣ + 1). Here w is η > 0 and x is the distance |ε/T − η|.

Antisymmetry writes the partition function as a sum over permutation cycles, a cycle of length l contributing (−1)^(l−1) Z₁(lβ). For four one-electron states with Boltzmann factors e^(−βε) called x1, x2, x3, x4, Z₁(lβ) is the sum of their l-th powers.

At high temperature the pressure obeys P/T = b₁z + b₂z² + … = n − (b₂/b₁²)n² + …. Here w is instead the thermal wavelength √(2πħ²/(mT)), with m the electron mass; b₁ = 2/w³ and −b₂ = 1/((√2)³w³).
-/

open Real

namespace IdealFermiGasLowTemperatureExpansion

/-- For w = η > 0, the derivative of √(w + x) − √(w − x) with respect to x at x = 0 is 1/√w. This is the coefficient of the term linear in x in the low-temperature expansion of that difference. -/
theorem sqrt_difference_deriv_at_zero (w : ℝ) (hw : 0 < w) :
    deriv (fun x ↦ √(w + x) - √(w - x)) 0 = 1 / √w := by
  have hder : HasDerivAt (fun x ↦ √(w + x) - √(w - x)) _ 0 :=
    (((hasDerivAt_id' _).const_add w).sqrt (by positivity)).fun_sub (((hasDerivAt_id' _).const_sub w).sqrt (by positivity))
  rw [hder.deriv]
  ring

/-- For three electrons in four one-electron states, the cycle sum [Z₁(β)³ − 3Z₁(β)Z₁(2β) + 2Z₁(3β)]/6 equals the sum of the products of Boltzmann factors over the four ways of occupying three distinct states. -/
theorem cycle_sum_eq_pauli_sum_three_electrons_four_states (x1 x2 x3 x4 : ℝ) (hx1 : 0 < x1) (hx2 : 0 < x2) (hx3 : 0 < x3) (hx4 : 0 < x4) :
    ((x1 + x2 + x3 + x4) ^ 3 - 3 * (x1 + x2 + x3 + x4) * (x1 ^ 2 + x2 ^ 2 + x3 ^ 2 + x4 ^ 2) + 2 * (x1 ^ 3 + x2 ^ 3 + x3 ^ 3 + x4 ^ 3)) / 6 = x1 * x2 * x3 + x1 * x2 * x4 + x1 * x3 * x4 + x2 * x3 * x4 := by
  ring

/-- With w the thermal wavelength, b₁ = 2/w³ and −b₂ = 1/((√2)³w³), the ratio −b₂/b₁², which is the coefficient of n² in P/T, equals w³/2^(7/2). -/
theorem second_virial_coefficient_from_cycle_coefficients (w : ℝ) (hw : 0 < w) :
    1 / ((√2) ^ 3 * w ^ 3) / (2 / w ^ 3) ^ 2 = w ^ 3 / (√2) ^ 7 := by
  grind

end IdealFermiGasLowTemperatureExpansion
